import Mathlib

/-!
# Ligand release and mass gain in oxide deposition from MLₙ and water

A precursor MLₙ and water, pulsed in turn, deposit the oxide MO_(n/2). Growth is steady, deposited metal stays, only HL leaves, with hydrogen from surface hydroxyls, and nothing is loosely adsorbed at a reading.

Per deposited metal atom, n is the number of ligands brought in, x the number leaving as HL in the metal pulse, and r the number staying permanently in the film. The masses of M, L, H and O are aM, aL, aH and aO; those of the formula units HL, MLₙ, MO_(n/2) and H₂O are gHL, gMLn, gMO and gW.

Balance readings are q0 before the metal pulse, q1 after it and its purge, and q2 after the water pulse and its purge; qr = (q1 − q0)/(q2 − q0). With pp, qq and gg the formula masses of MLₙ, MO_(n/2) and HL, complete ligand removal gives x = (pp − qr·qq)/gg.
-/

open Real

namespace LigandReleaseAndMassGainIn

/-- The mass gains of the metal pulse and the water pulse, per deposited metal atom, add up to the mass of one formula unit MO_(n/2), whatever the value of x. -/
theorem pulse_gains_add_up_to_oxide_mass (n x aM aL aH aO gHL gMLn gMO gW : ℝ) (hn : 0 < n) (hx : 0 < x) (haM : 0 < aM)
    (haL : 0 < aL) (haH : 0 < aH) (haO : 0 < aO) (egHL : gHL = aH + aL)
    (egMLn : gMLn = aM + n * aL) (egMO : gMO = aM + n * aO / 2) (egW : gW = 2 * aH + aO) :
    gMLn - x * gHL + (n * gW / 2 - (n - x) * gHL) = gMO := by
  subst egW egMO egMLn egHL
  ring

/-- If r ligands per metal atom stay in the film, taking up MLₙ and (n − r)/2 water molecules and releasing n − r molecules of HL adds the mass of one unit MO_((n−r)/2)L_r. -/
theorem cycle_gain_with_retained_ligands (n r aM aL aH aO gHL gMLn gW : ℝ) (hn : 0 < n) (hr : 0 < r) (haM : 0 < aM) (haL : 0 < aL)
    (haH : 0 < aH) (haO : 0 < aO) (egHL : gHL = aH + aL) (egMLn : gMLn = aM + n * aL)
    (egW : gW = 2 * aH + aO) :
    gMLn + (n - r) * gW / 2 - (n - r) * gHL = aM + (n - r) * aO / 2 + r * aL := by
  subst egW egMLn egHL
  ring

/-- The mass of one unit MO_((n−r)/2)L_r equals that of MO_(n/2) plus r times the difference between the mass of HL and half the mass of H₂O. -/
theorem retained_ligand_film_mass_from_oxide_mass (n r aM aL aH aO gHL gMO gW : ℝ) (hn : 0 < n) (hr : 0 < r) (haM : 0 < aM) (haL : 0 < aL)
    (haH : 0 < aH) (haO : 0 < aO) (egHL : gHL = aH + aL) (egMO : gMO = aM + n * aO / 2)
    (egW : gW = 2 * aH + aO) :
    aM + (n - r) * aO / 2 + r * aL = gMO + r * (gHL - gW / 2) := by
  subst egW egMO egHL
  ring

/-- For the number of ligands released in the metal pulse, as computed from the three balance readings, the squares of the partial derivatives with respect to the readings add up to 2(qq/gg)²(1 − qr + qr²)/(q2 − q0)². -/
theorem sum_of_squared_sensitivities_to_readings (pp qq gg q0 q1 q2 qr : ℝ) (hpp : 0 < pp) (hqq : 0 < qq) (hgg : 0 < gg) (hq0 : 0 < q0)
    (hq1 : 0 < q1) (hq2 : 0 < q2) (hne : q2 - q0 ≠ 0) (hne1 : (q2 - q0) ^ 2 ≠ 0)
    (eqr : qr = (q1 - q0) / (q2 - q0)) :
    (deriv (fun q0 ↦ (pp - (q1 - q0) / (q2 - q0) * qq) / gg) q0) ^ 2 + (deriv (fun q1 ↦ (pp - (q1 - q0) / (q2 - q0) * qq) / gg) q1) ^ 2 + (deriv (fun q2 ↦ (pp - (q1 - q0) / (q2 - q0) * qq) / gg) q2) ^ 2 = 2 * (qq / gg) ^ 2 * (1 - qr + qr ^ 2) / (q2 - q0) ^ 2 := by
  subst eqr
  have hder1 : HasDerivAt (fun q0 ↦ (pp - (q1 - q0) / (q2 - q0) * qq) / gg) _ q0 :=
    (((((hasDerivAt_id' _).const_sub q1).fun_div ((hasDerivAt_id' _).const_sub q2) hne).mul_const qq).const_sub pp).div_const gg
  have hder2 : HasDerivAt (fun q1 ↦ (pp - (q1 - q0) / (q2 - q0) * qq) / gg) _ q1 :=
    (((((hasDerivAt_id' _).sub_const q0).div_const (q2 - q0)).mul_const qq).const_sub pp).div_const gg
  have hder3 : HasDerivAt (fun q2 ↦ (pp - (q1 - q0) / (q2 - q0) * qq) / gg) _ q2 :=
    ((((hasDerivAt_const _ (q1 - q0)).fun_div ((hasDerivAt_id' _).sub_const q0) hne).mul_const qq).const_sub pp).div_const gg
  rw [hder1.deriv, hder2.deriv, hder3.deriv]
  field_simp
  ring

end LigandReleaseAndMassGainIn
